import Mathlib

/-!
# Flux shift of Landau orbital centres on a cylinder

Non-interacting electrons of charge −q, with q > 0, move in a parabolic valley of a quantum well closed into a cylinder. The axis is x, and y runs around the circumference Ls. A uniform magnetic field Bs points along the local normal, and an axial flux Ph enters the vector potential as A_y = Bs·x + Ph/Ls. The symbol hb is the reduced Planck constant ħ, ls = √(hb/(q·Bs)) is the magnetic length, and 2π·hb/q is the flux quantum. The quantities hb, q, Bs and Ls are positive.

The wave number k along y takes allowed values spaced by 2π/Ls. A Landau orbital is centred where the kinetic momentum along y vanishes, at x = Xs = −k·ls² − Ph/(Bs·Ls). This expression is taken as a premise, and the theorems are algebraic identities for it. Neighbouring centres are 2π·ls²/Ls apart.
-/

open Real

namespace FluxShiftOfLandauOrbitalCentres

/-- Adding one flux quantum 2π·hb/q to the axial flux at fixed wave number k moves the orbital centre Xs by one spacing, 2π·ls²/Ls, towards −x. -/
theorem flux_quantum_shifts_centre_by_one_spacing (hb q Bs Ls k Ph ls Xs : ℝ) (hhb : 0 < hb) (hq : 0 < q) (hBs : 0 < Bs) (hLs : 0 < Ls)
    (els : ls = √(hb / (q * Bs))) (eXs : Xs = (-k) * ls ^ 2 - Ph / (Bs * Ls)) :
    (-k) * (√(hb / (q * Bs))) ^ 2 - (Ph + 2 * π * hb / q) / (Bs * Ls) = Xs - 2 * π * ls ^ 2 / Ls := by
  subst eXs els
  rw [Real.sq_sqrt (by positivity)]
  ring

/-- The centre of the orbital with wave number k, after one flux quantum is added, equals the centre of the orbital with the next wave number, k + 2π/Ls, at the original flux Ph. -/
theorem flux_quantum_moves_centre_to_that_of_next_orbital (hb q Bs Ls k Ph : ℝ) (hhb : 0 < hb) (hq : 0 < q) (hBs : 0 < Bs) (hLs : 0 < Ls) :
    (-k) * (√(hb / (q * Bs))) ^ 2 - (Ph + 2 * π * hb / q) / (Bs * Ls) = (-(k + 2 * π / Ls)) * (√(hb / (q * Bs))) ^ 2 - Ph / (Bs * Ls) := by
  rw [Real.sq_sqrt (by positivity)]
  ring

end FluxShiftOfLandauOrbitalCentres
